import Mathlib

/-!
# Cyclic pressure and dose of a pulsed vapour-draw source

A vessel holds a condensed precursor with constant saturation pressure pv beneath an isothermal headspace of ideal vapour, without carrier gas. Valve pulses alternate with pauses. Evaporation raises the headspace pressure P at the rate (pv − P)/tr; the open valve lowers it at the rate P/td. The recovery time tr and draw time td are the headspace volume divided by the evaporation and line conductances, respectively. Evaporation during pulses is neglected unless stated otherwise.

Here t is the time since the pulse or pause began, and pa is the pressure at that beginning. A pulse removes the fraction f = 1 − exp(−(pulse duration)/td) of the vapour; the number of molecules removed is the dose. A pause multiplies the deficit pv − P by r = exp(−x), where x is the pause duration divided by tr. The cyclic state repeats from cycle to cycle.
-/

open Real

namespace CyclicPressureAndDoseOfA

/-- The pressure P(t) = pa·exp(−t/td) during a pulse satisfies dP/dt = −P/td. -/
theorem pulse_pressure_solves_draw_equation (t pa td : ℝ) (ht : 0 < t) (hpa : 0 < pa) (htd : 0 < td) :
    deriv (fun t ↦ pa * exp ((-t) / td)) t = (-pa) * exp ((-t) / td) / td := by
  have hder : HasDerivAt (fun t ↦ pa * exp ((-t) / td)) _ t :=
    ((hasDerivAt_id' _).fun_neg.div_const td).exp.const_mul pa
  rw [hder.deriv]
  ring

/-- The pressure P(t) = pv − (pv − pa)·exp(−t/tr) during a pause satisfies dP/dt = (pv − P)/tr. -/
theorem pause_pressure_solves_recovery_equation (t pv pa tr : ℝ) (ht : 0 < t) (hpv : 0 < pv) (hpa : 0 < pa) (htr : 0 < tr) :
    deriv (fun t ↦ pv - (pv - pa) * exp ((-t) / tr)) t = (pv - (pv - (pv - pa) * exp ((-t) / tr))) / tr := by
  have hder : HasDerivAt (fun t ↦ pv - (pv - pa) * exp ((-t) / tr)) _ t :=
    (((hasDerivAt_id' _).fun_neg.div_const tr).exp.const_mul (pv - pa)).const_sub pv
  rw [hder.deriv]
  ring

/-- Starting from the pressure pa, a pulse that multiplies the pressure by 1 − f, followed by a pause that multiplies the deficit by r, gives the pressure (1 − r)·pv + (1 − f)·r·pa. -/
theorem pressure_after_one_cycle (f r pv pa : ℝ) (hf : 0 < f) (hr : 0 < r) (hpv : 0 < pv) (hpa : 0 < pa) :
    pv - r * (pv - (1 - f) * pa) = (1 - r) * pv + (1 - f) * r * pa := by
  ring

/-- The cyclic starting pressure P* = pv·(1 − r)/(1 − (1 − f)·r) is reproduced by one pulse followed by one pause, provided its denominator is nonzero. -/
theorem cyclic_pressure_is_fixed_point (f r pv : ℝ) (hf : 0 < f) (hr : 0 < r) (hpv : 0 < pv) (hne : 1 - (1 - f) * r ≠ 0) :
    pv - r * (pv - (1 - f) * pv * (1 - r) / (1 - (1 - f) * r)) = pv * (1 - r) / (1 - (1 - f) * r) := by
  grind

/-- For r ≠ 1, the expression (1 − (1 − f)·r)/(1 − r) for the ratio of the saturation pressure to the cyclic starting pressure equals 1 + f·r/(1 − r). -/
theorem saturation_to_cyclic_pressure_ratio (f r : ℝ) (hf : 0 < f) (hr : 0 < r) (hne : 1 - r ≠ 0) :
    (1 - (1 - f) * r) / (1 - r) = 1 + f * r / (1 - r) := by
  field_simp
  ring

/-- At the end of a pulse that starts at the cyclic pressure P*, the deficit pv − (1 − f)·P* equals f·pv/(1 − (1 − f)·r), provided this denominator is nonzero. -/
theorem deficit_at_end_of_cyclic_pulse (f r pv : ℝ) (hf : 0 < f) (hr : 0 < r) (hpv : 0 < pv) (hne : 1 - (1 - f) * r ≠ 0) :
    pv - (1 - f) * pv * (1 - r) / (1 - (1 - f) * r) = f * pv / (1 - (1 - f) * r) := by
  field_simp
  ring

/-- The expression (1 − (1 − f)·exp(−x))/(f·(1 − exp(−x))) for the number of molecules in a saturated headspace divided by the cyclic dose equals the sum of a pulse term 1/f and a pause term 1/(exp(x) − 1). -/
theorem inverse_cyclic_dose_splits_into_pulse_and_pause_terms (f x : ℝ) (hf : 0 < f) (hx : 0 < x) (hne : f * (1 - exp (-x)) ≠ 0) (hne1 : exp x - 1 ≠ 0) :
    (1 - (1 - f) * exp (-x)) / (f * (1 - exp (-x))) = 1 / f + 1 / (exp x - 1) := by
  simp only [Real.exp_add, Real.exp_sub, Real.exp_neg]
  field_simp
  ring

/-- With Ps = pv·td/(tr + td), the pressure P(t) = Ps + (pa − Ps)·exp(−t·(1/tr + 1/td)) satisfies dP/dt = pv/tr − P·(1/tr + 1/td), the balance for an open valve with evaporation included. -/
theorem pulse_pressure_with_evaporation_solves_balance (t pv pa tr td : ℝ) (ht : 0 < t) (hpv : 0 < pv) (hpa : 0 < pa) (htr : 0 < tr)
    (htd : 0 < td) :
    deriv (fun t ↦ pv * td / (tr + td) + (pa - pv * td / (tr + td)) * exp ((-t) * (1 / tr + 1 / td))) t = pv / tr - (pv * td / (tr + td) + (pa - pv * td / (tr + td)) * exp ((-t) * (1 / tr + 1 / td))) * (1 / tr + 1 / td) := by
  have hder : HasDerivAt (fun t ↦ pv * td / (tr + td) + (pa - pv * td / (tr + td)) * exp ((-t) * (1 / tr + 1 / td))) _ t :=
    (((hasDerivAt_id' _).fun_neg.mul_const (1 / tr + 1 / td)).exp.const_mul (pa - pv * td / (tr + td))).const_add (pv * td / (tr + td))
  rw [hder.deriv]
  field_simp
  ring

end CyclicPressureAndDoseOfA
